import Mathlib

/-!
# Net currents of a cross-coupled CMOS latch on a DRAM bitline pair

Two cross-coupled CMOS inverters join the DRAM bitlines a and b, precharged to Vms, half the supply voltage. The bitline voltages measured from Vms are xa and xb; uu = (xa + xb)/2 is their common mode and vv = xa − xb their difference. All four transistors are assumed matched and saturated, each carrying (ks/2)·w²·(1 + ls·V_DS), with overdrive w, drain–source voltage V_DS, current factor ks and channel-length modulation ls, all counted positive in the conducting direction. Vo is the overdrive at xa = xb = 0, namely Vms minus the threshold voltage. The net current I_a drawn out of a is the nMOS minus the pMOS current; I_b follows by exchanging a and b. The transconductance gms = 2·ks·Vo·(1 + ls·Vms) and output conductance gos = ks·ls·Vo² are each summed over one inverter's two transistors.
-/

open Real

namespace NetCurrentsOfACrossCoupled

/-- The saturated nMOS current minus the saturated pMOS current on bitline a equals 2·ks·Vo·(1 + ls·Vms)·xb + ks·ls·Vo²·xa + ks·ls·xa·xb². It consists of a transconductance term, an output conductance term and a cubic term, with no constant or quadratic term. -/
theorem net_inverter_current_is_linear_plus_cubic (xa xb ks ls Vo Vms : ℝ) (hks : 0 < ks) (hls : 0 < ls) (hVo : 0 < Vo) (hVms : 0 < Vms) :
    ks / 2 * (Vo + xb) ^ 2 * (1 + ls * (Vms + xa)) - ks / 2 * (Vo - xb) ^ 2 * (1 + ls * (Vms - xa)) = 2 * ks * Vo * (1 + ls * Vms) * xb + ks * ls * Vo ^ 2 * xa + ks * ls * xa * xb ^ 2 := by
  ring

/-- With I_a = gms·xb + gos·xa + ks·ls·xa·xb² and I_b its counterpart with a and b exchanged, I_a − I_b equals −(gms − gos + ks·ls·xa·xb) times the voltage difference xa − xb. -/
theorem difference_of_net_currents_factors_through_voltage_difference (xa xb ks ls gms gos : ℝ) (hks : 0 < ks) (hls : 0 < ls) (hgms : 0 < gms) (hgos : 0 < gos) :
    gms * xb + gos * xa + ks * ls * xa * xb ^ 2 - (gms * xa + gos * xb + ks * ls * xb * xa ^ 2) = (-(gms - gos + ks * ls * xa * xb)) * (xa - xb) := by
  ring

/-- The sum I_a + I_b of the net currents drawn out of the two bitlines equals (gms + gos + ks·ls·xa·xb) times the voltage sum xa + xb. -/
theorem sum_of_net_currents_factors_through_voltage_sum (xa xb ks ls gms gos : ℝ) (hks : 0 < ks) (hls : 0 < ls) (hgms : 0 < gms) (hgos : 0 < gos) :
    gms * xb + gos * xa + ks * ls * xa * xb ^ 2 + (gms * xa + gos * xb + ks * ls * xb * xa ^ 2) = (gms + gos + ks * ls * xa * xb) * (xa + xb) := by
  ring

/-- The product of the bitline voltages uu + vv/2 and uu − vv/2, measured from the precharge level, equals the square of the common mode minus a quarter of the square of the difference. -/
theorem bitline_voltage_product_in_common_mode_and_difference (uu vv : ℝ) :
    (uu + vv / 2) * (uu - vv / 2) = uu ^ 2 - vv ^ 2 / 4 := by
  ring

end NetCurrentsOfACrossCoupled
